import Mathlib

/-!
# Drift-diffusion and the middle node of two series pMOS channels

Holes in a pMOS channel are nondegenerate and obey drift-diffusion with the Einstein relation. Voltages are counted downward from the body potential. At position x along the channel, psi is the electrostatic potential and vv the voltage of the hole quasi-Fermi level, with the sample profiles psi = a·x² and vv = b·sin x. The thermal voltage k_B·T/e is u, and pp = exp((psi − vv)/u) is the hole density divided by its equilibrium value in the neutral body.

Two such channels, equal in length and otherwise identical, are in series in weak inversion, with common gate and body voltages. The drain voltage minus the source voltage, divided by the thermal voltage, is g. The middle-node voltage minus the source voltage, divided by the thermal voltage, is then log(2/(1 + exp(−g))).
-/

open Real

namespace DriftDiffusionAndTheMiddleNode

/-- For the sample profiles a·x² and b·sin x, the drift term minus the diffusion term equals the relative hole density times the gradient of the quasi-Fermi voltage. -/
theorem drift_minus_diffusion_eq_density_mul_quasi_fermi_gradient (x u a b psi vv pp : ℝ) (hx : 0 < x) (hu : 0 < u) (ha : 0 < a) (hb : 0 < b)
    (epsi : psi = a * x ^ 2) (evv : vv = b * sin x) (epp : pp = exp ((psi - vv) / u)) :
    pp * deriv (fun x ↦ a * x ^ 2) x - u * deriv (fun x ↦ exp ((a * x ^ 2 - b * sin x) / u)) x = pp * deriv (fun x ↦ b * sin x) x := by
  subst epp evv epsi
  have hder1 : HasDerivAt (fun x ↦ a * x ^ 2) _ x :=
    ((hasDerivAt_id' _).fun_pow 2).const_mul a
  have hder2 : HasDerivAt (fun x ↦ exp ((a * x ^ 2 - b * sin x) / u)) _ x :=
    (((((hasDerivAt_id' _).fun_pow 2).const_mul a).fun_sub ((hasDerivAt_id' _).sin.const_mul b)).div_const u).exp
  have hder3 : HasDerivAt (fun x ↦ b * sin x) _ x :=
    (hasDerivAt_id' _).sin.const_mul b
  rw [hder1.deriv, hder2.deriv, hder3.deriv]
  field_simp
  ring

/-- The derivative of the scaled middle-node voltage log(2/(1 + exp(−g))) with respect to the scaled drain-source voltage g is exp(−g)/(1 + exp(−g)), for g > 0. -/
theorem deriv_middle_node_voltage_wrt_drain_voltage (g : ℝ) (hg : 0 < g) :
    deriv (fun g ↦ log (2 / (1 + exp (-g)))) g = exp (-g) / (1 + exp (-g)) := by
  have hder : HasDerivAt (fun g ↦ log (2 / (1 + exp (-g)))) _ g :=
    ((hasDerivAt_const _ 2).fun_div ((hasDerivAt_id' _).fun_neg.exp.const_add 1) (by positivity)).log (by positivity)
  rw [hder.deriv]
  field_simp
  ring

end DriftDiffusionAndTheMiddleNode
